import Mathlib

/-!
# Quasi-Fermi level and current at a Schottky barrier

Electrons in an n-type semiconductor cross a depletion layer by drift and diffusion and pass over the barrier top into a metal. They are nondegenerate, their mobility is uniform, and the current is steady, without recombination.

At position x, edge is the energy above which electrons are mobile, level their quasi-Fermi level, and dens their density divided by the effective density of states. th is kT, and a1 is the coefficient of x² in a sample profile of edge.

ev is exp(qV/kT) for junction voltage V, positive in forward bias. ug is exp(ζ/kT), with ζ the quasi-Fermi level at the barrier top, measured from the metal Fermi level. vr = √(kT/2πm) is the collection velocity at the interface. vd is the diffusion velocity, the diffusion coefficient divided by an effective length of the barrier. y is √(qψ/kT) for band bending qψ.
-/

open Real

namespace QuasiFermiLevelAndCurrentAt

/-- For the sample profiles edge = a1·x² and level = sin x, the drift term dens·d(edge)/dx and the diffusion term th·d(dens)/dx add up to dens·d(level)/dx. -/
theorem drift_add_diffusion_eq_density_mul_level_slope (x a1 th edge level dens : ℝ) (hx : 0 < x) (ha1 : 0 < a1) (hth : 0 < th)
    (eedge : edge = a1 * x ^ 2) (elevel : level = sin x)
    (edens : dens = exp ((level - edge) / th)) :
    dens * deriv (fun x ↦ a1 * x ^ 2) x + th * deriv (fun x ↦ exp ((sin x - a1 * x ^ 2) / th)) x = dens * deriv (fun x ↦ sin x) x := by
  subst edens elevel eedge
  have hder1 : HasDerivAt (fun x ↦ a1 * x ^ 2) _ x :=
    ((hasDerivAt_id' _).fun_pow 2).const_mul a1
  have hder2 : HasDerivAt (fun x ↦ exp ((sin x - a1 * x ^ 2) / th)) _ x :=
    (((hasDerivAt_id' _).sin.fun_sub (((hasDerivAt_id' _).fun_pow 2).const_mul a1)).div_const th).exp
  have hder3 : HasDerivAt (fun x ↦ sin x) _ x :=
    (hasDerivAt_id' _).sin
  rw [hder1.deriv, hder2.deriv, hder3.deriv]
  field_simp
  ring

/-- If ug is the mean of ev and 1 with weights vd/(vr + vd) and vr/(vr + vd), the interface current term vr·(ug − 1) equals vr·vd/(vr + vd)·(ev − 1). -/
theorem interface_current_eq_series_velocity_form (ev vd vr ug : ℝ) (hev : 0 < ev) (hvd : 0 < vd) (hvr : 0 < vr)
    (eug : ug = (vd * ev + vr) / (vr + vd)) :
    vr * (ug - 1) = vr * vd / (vr + vd) * (ev - 1) := by
  subst eug
  field_simp
  ring

/-- When ev is 2 + vr/vd, the expression (vd·ev + vr)/(vr + vd) for ug equals 2, which corresponds to a quasi-Fermi level kT·ln 2 above the metal Fermi level. -/
theorem barrier_top_exponential_eq_two (vd vr : ℝ) (hvd : 0 < vd) (hvr : 0 < vr) :
    (vd * (2 + vr / vd) + vr) / (vr + vd) = 2 := by
  field_simp
  ring

/-- For positive y, the derivative of exp(y²)/(2y) with respect to y is exp(y²)·(1 − 1/(2y²)). -/
theorem deriv_exp_sq_div_two_mul (y : ℝ) (hy : 0 < y) :
    deriv (fun y ↦ exp (y ^ 2) / (2 * y)) y = exp (y ^ 2) * (1 - 1 / (2 * y ^ 2)) := by
  have hder : HasDerivAt (fun y ↦ exp (y ^ 2) / (2 * y)) _ y :=
    ((hasDerivAt_id' _).fun_pow 2).exp.fun_div ((hasDerivAt_id' _).const_mul 2) (by positivity)
  rw [hder.deriv]
  field_simp
  ring

end QuasiFermiLevelAndCurrentAt
